import Mathlib

/-!
# Isolated dopant pairs: excluded volume, dense-limit slopes and donor–acceptor share

Donors and acceptors sit at independent, uniformly random positions in a large crystal. Two dopants are linked when their distance is below the linking radius Rc, and a linked pair is isolated when no third dopant lies within Rc of either member. The separation of the pair is u · Rc, and wv = 1 + 3u/4 − u³/16. The symbol b is the total dopant density times the volume 4πRc³/3 of one linking sphere. For large b, the density of isolated pairs is taken as proportional to exp(−b)/b when Rc is fixed, and to exp(−b)/b² when the total dopant density is fixed. The symbol kap is the acceptor density divided by the donor density. Species are assigned independently of position, so a fraction 2 kap/(1 + kap)² of the pairs consists of one donor and one acceptor.
-/

open Real

namespace IsolatedDopantPairsExcludedVolumeDense

/-- The volume that must hold no third dopant, two linking spheres less their overlap, equals the volume of one linking sphere times wv. -/
theorem pair_excluded_volume_eq_sphere_volume_mul_wv (u Rc wv : ℝ) (hu : 0 < u) (hRc : 0 < Rc) (ewv : wv = 1 + 3 * u / 4 - u ^ 3 / 16) :
    4 * π * Rc ^ 3 / 3 + π * Rc ^ 2 * (u * Rc) - π * (u * Rc) ^ 3 / 12 = 4 * π * Rc ^ 3 / 3 * wv := by
  subst ewv
  ring

/-- At fixed linking radius, the dense-limit form exp(−b)/b of the pair density has the logarithmic slope −(b + 1) with respect to the total dopant density. -/
theorem dense_pair_density_log_slope_in_dopant_density (b : ℝ) (hb : 0 < b) :
    b * deriv (fun b ↦ log (exp (-b) / b)) b = -(b + 1) := by
  have hder : HasDerivAt (fun b ↦ log (exp (-b) / b)) _ b :=
    ((hasDerivAt_id' _).fun_neg.exp.fun_div (hasDerivAt_id' _) (by positivity)).log (by positivity)
  rw [hder.deriv]
  field_simp
  ring

/-- At fixed total dopant density, the dense-limit form exp(−b)/b² of the pair density has the logarithmic slope −3(b + 2) with respect to the linking radius. -/
theorem dense_pair_density_log_slope_in_linking_radius (b : ℝ) (hb : 0 < b) :
    3 * b * deriv (fun b ↦ log (exp (-b) / b ^ 2)) b = (-3) * (b + 2) := by
  have hder : HasDerivAt (fun b ↦ log (exp (-b) / b ^ 2)) _ b :=
    ((hasDerivAt_id' _).fun_neg.exp.fun_div ((hasDerivAt_id' _).fun_pow 2) (by positivity)).log (by positivity)
  rw [hder.deriv]
  field_simp
  ring

/-- The donor–acceptor share of the pairs differs from one half by (1 − kap)²/(2(1 + kap)²). -/
theorem donor_acceptor_share_deficit_from_half (kap : ℝ) (hkap : 0 < kap) :
    1 / 2 - 2 * kap / (1 + kap) ^ 2 = (1 - kap) ^ 2 / (2 * (1 + kap) ^ 2) := by
  field_simp
  ring

end IsolatedDopantPairsExcludedVolumeDense
